import Mathlib

/-!
# Cost-optimal die size of a silicon carbide inverter switch

A switch of fixed total area s consists of n equal silicon carbide dies of area x = s/n, with n continuous. Fatal defects fall independently with uniform density d, giving yield exp(−d·x). Wafer costs cc per unit area and assembly costs kk per die. All are positive.

With a free, error-free die test before assembly, the expected switch cost is s·(cc·exp(d·x) + kk/x). The mean number of defects per die, d·x, at the cheapest area is called uu. The theorems take as given that it satisfies uu²·exp(uu) = z, where z = kk·d/cc, and that the minimum cost is s·cc·(1 + uu)·exp(uu). The elasticity of Q with respect to z is the derivative of ln Q with respect to ln z.

If only the finished switch is tested, and rejected for any defect, a good switch costs (cc·s + kk·n)·exp(d·s) on average.
-/

open Real

namespace CostOptimalDieSizeOfA

/-- With tested dies, the derivative of the expected switch cost with respect to the die area x is s·(cc·d·exp(d·x) − kk/x²), the marginal wafer cost minus the marginal assembly saving. -/
theorem tested_cost_deriv_die_area (x s d cc kk : ℝ) (hx : 0 < x) (hs : 0 < s) (hd : 0 < d) (hcc : 0 < cc) (hkk : 0 < kk) :
    deriv (fun x ↦ s * (cc * exp (d * x) + kk / x)) x = s * (cc * d * exp (d * x) - kk / x ^ 2) := by
  have hder : HasDerivAt (fun x ↦ s * (cc * exp (d * x) + kk / x)) _ x :=
    ((((hasDerivAt_id' _).const_mul d).exp.const_mul cc).fun_add ((hasDerivAt_const _ kk).fun_div (hasDerivAt_id' _) (by positivity))).const_mul s
  rw [hder.deriv]
  ring

/-- For z = uu²·exp(uu) with uu > 0, the reciprocal of uu times the derivative of ln z with respect to uu (a product assumed nonzero) is 1/(2 + uu). This reciprocal expresses the elasticity of the mean number of defects per optimal die with respect to z. -/
theorem defects_per_optimal_die_elasticity (uu : ℝ) (huu : 0 < uu) (hne : uu * deriv (fun uu ↦ log (uu ^ 2 * exp uu)) uu ≠ 0) :
    1 / (uu * deriv (fun uu ↦ log (uu ^ 2 * exp uu)) uu) = 1 / (2 + uu) := by
  have hder : HasDerivAt (fun uu ↦ log (uu ^ 2 * exp uu)) _ uu :=
    (((hasDerivAt_id' _).fun_pow 2).fun_mul (hasDerivAt_id' _).exp).log (by positivity)
  rw [hder.deriv]
  field_simp
  ring

/-- For uu > 0, the logarithm of (1 + uu)·exp(uu), the minimum cost in units of s·cc, has derivative (2 + uu)/(1 + uu) with respect to uu. -/
theorem log_minimum_cost_deriv_defects_per_die (uu : ℝ) (huu : 0 < uu) :
    deriv (fun uu ↦ log ((1 + uu) * exp uu)) uu = (2 + uu) / (1 + uu) := by
  have hder : HasDerivAt (fun uu ↦ log ((1 + uu) * exp uu)) _ uu :=
    (((hasDerivAt_id' _).const_add 1).fun_mul (hasDerivAt_id' _).exp).log (by positivity)
  rw [hder.deriv]
  field_simp
  ring

/-- For uu > 0, the derivative of ln((1 + uu)·exp(uu)) divided by the derivative of ln z = ln(uu²·exp(uu)), both with respect to uu and the latter assumed nonzero, is uu/(1 + uu). This ratio expresses the elasticity with respect to z of the minimum cost in units of s·cc. -/
theorem scaled_minimum_cost_elasticity (uu : ℝ) (huu : 0 < uu) (hne : deriv (fun uu ↦ log (uu ^ 2 * exp uu)) uu ≠ 0) :
    deriv (fun uu ↦ log ((1 + uu) * exp uu)) uu / deriv (fun uu ↦ log (uu ^ 2 * exp uu)) uu = uu / (1 + uu) := by
  have hder1 : HasDerivAt (fun uu ↦ log ((1 + uu) * exp uu)) _ uu :=
    (((hasDerivAt_id' _).const_add 1).fun_mul (hasDerivAt_id' _).exp).log (by positivity)
  have hder2 : HasDerivAt (fun uu ↦ log (uu ^ 2 * exp uu)) _ uu :=
    (((hasDerivAt_id' _).fun_pow 2).fun_mul (hasDerivAt_id' _).exp).log (by positivity)
  rw [hder1.deriv, hder2.deriv]
  field_simp
  ring

/-- With untested dies and fixed total area s, the derivative of the expected cost per good switch with respect to the die count n is kk·exp(d·s), independent of n. -/
theorem untested_cost_deriv_die_count (s d cc kk n : ℝ) (hs : 0 < s) (hd : 0 < d) (hcc : 0 < cc) (hkk : 0 < kk) (hn : 0 < n) :
    deriv (fun n ↦ (cc * s + kk * n) * exp (d * s)) n = kk * exp (d * s) := by
  have hder : HasDerivAt (fun n ↦ (cc * s + kk * n) * exp (d * s)) _ n :=
    (((hasDerivAt_id' _).const_mul kk).const_add (cc * s)).mul_const (exp (d * s))
  rw [hder.deriv]
  ring

end CostOptimalDieSizeOfA
